import Mathlib

/-!
# Principal-value identities and k cot δ for a separable potential

Singlet s-wave electron–hydrogen scattering is modelled as one elastic channel with the separable potential U(p′,p) = −λ g(p′) g(p), where g(p) = 1/(p² + β²). Lengths are in Bohr radii. The standing-wave Lippmann–Schwinger equation contains a principal-value integral over the intermediate wave number q, with a pole at the incident wave number k. For the phase shift δ it gives k cot δ = (k² + β²)²(1/λ + I), where I is 2/π times the principal value of the integral of q² g(q)²/(k² − q²) over q > 0. This relation and the value I = (k² − β²)/[2β(k² + β²)²] are taken as premises.

In the theorems, xk is k, xb is β, xl is the strength λ (positive for attraction), and t is the distance in wave number from the pole. Lean's log is the logarithm of the absolute value.
-/

open Real

namespace PrincipalValueIdentitiesAndKCot

/-- For positive k and q with q ≠ k, the derivative of ln|(k + q)/(k − q)|/(2k) with respect to q is 1/(k² − q²). -/
theorem antiderivative_of_pole_factor (q xk : ℝ) (hq : 0 < q) (hxk : 0 < xk) (hne : xk - q ≠ 0) (hne1 : xk ^ 2 - q ^ 2 ≠ 0) :
    deriv (fun q ↦ log ((xk + q) / (xk - q)) / (2 * xk)) q = 1 / (xk ^ 2 - q ^ 2) := by
  have hder : HasDerivAt (fun q ↦ log ((xk + q) / (xk - q)) / (2 * xk)) _ q :=
    ((((hasDerivAt_id' _).const_add xk).fun_div ((hasDerivAt_id' _).const_sub xk) hne).log (by positivity)).div_const (2 * xk)
  rw [hder.deriv]
  field_simp
  ring

/-- For positive k and t with t ≠ 2k, the values of 1/(k² − q²) at q = k − t and q = k + t add up to 2/(4k² − t²). -/
theorem pole_factor_sum_at_symmetric_points (t xk : ℝ) (ht : 0 < t) (hxk : 0 < xk) (hne : xk ^ 2 - (xk - t) ^ 2 ≠ 0)
    (hne1 : xk ^ 2 - (xk + t) ^ 2 ≠ 0) (hne2 : 4 * xk ^ 2 - t ^ 2 ≠ 0) :
    1 / (xk ^ 2 - (xk - t) ^ 2) + 1 / (xk ^ 2 - (xk + t) ^ 2) = 2 / (4 * xk ^ 2 - t ^ 2) := by
  grind

/-- For positive q, k and β with q ≠ k, the integrand q² g(q)²/(k² − q²) equals k² g(k)² [1/(k² − q²) + g(q)] − β² g(k) g(q)². -/
theorem separable_integrand_partial_fractions (q xk xb : ℝ) (hq : 0 < q) (hxk : 0 < xk) (hxb : 0 < xb)
    (hne : (q ^ 2 + xb ^ 2) ^ 2 * (xk ^ 2 - q ^ 2) ≠ 0) (hne1 : xk ^ 2 - q ^ 2 ≠ 0) :
    q ^ 2 / ((q ^ 2 + xb ^ 2) ^ 2 * (xk ^ 2 - q ^ 2)) = xk ^ 2 / (xk ^ 2 + xb ^ 2) ^ 2 * (1 / (xk ^ 2 - q ^ 2) + 1 / (q ^ 2 + xb ^ 2)) - xb ^ 2 / ((xk ^ 2 + xb ^ 2) * (q ^ 2 + xb ^ 2) ^ 2) := by
  field_simp
  ring

/-- For positive k, β and λ, the expression (k² + β²)²/λ + (k² − β²)/(2β) for k cot δ equals (β⁴/λ − β/2) + (2β²/λ + 1/(2β)) k² + k⁴/λ. -/
theorem k_cot_delta_quadratic_in_k_squared (xk xb xl : ℝ) (hxk : 0 < xk) (hxb : 0 < xb) (hxl : 0 < xl) :
    (xk ^ 2 + xb ^ 2) ^ 2 / xl + (xk ^ 2 - xb ^ 2) / (2 * xb) = xb ^ 4 / xl - xb / 2 + (2 * xb ^ 2 / xl + 1 / (2 * xb)) * xk ^ 2 + xk ^ 4 / xl := by
  field_simp
  ring

end PrincipalValueIdentitiesAndKCot
